import Mathlib

/-!
# Charging and discharging of a via's oxide floor under pulsed bias

A deep via is etched through silicon down to a buried oxide under pulsed bias. The potential V of the oxide floor is modelled by two rate laws: dV/dt = (q − V)/x while the bias is on, and dV/dt = −V/y while it is off. Here q is the constant potential towards which the floor charges, x is the time constant of charging, and y is the time constant of discharging. The time t is counted from the start of the on-time or off-time in question, and w is the floor potential at that start. All these quantities are positive.
-/

open Real

namespace ChargingAndDischargingOfAVia

/-- The floor potential V(t) = q − (q − w)·exp(−t/x) satisfies the on-time rate law dV/dt = (q − V)/x. -/
theorem on_time_potential_satisfies_charging_law (x t w q : ℝ) (hx : 0 < x) (ht : 0 < t) (hw : 0 < w) (hq : 0 < q) :
    deriv (fun t ↦ q - (q - w) * exp ((-t) / x)) t = (q - (q - (q - w) * exp ((-t) / x))) / x := by
  have hder : HasDerivAt (fun t ↦ q - (q - w) * exp ((-t) / x)) _ t :=
    (((hasDerivAt_id' _).fun_neg.div_const x).exp.const_mul (q - w)).const_sub q
  rw [hder.deriv]
  ring

/-- The floor potential V(t) = w·exp(−t/y) satisfies the off-time rate law dV/dt = −V/y. -/
theorem off_time_potential_satisfies_discharging_law (y t w : ℝ) (hy : 0 < y) (ht : 0 < t) (hw : 0 < w) :
    deriv (fun t ↦ w * exp ((-t) / y)) t = (-w) * exp ((-t) / y) / y := by
  have hder : HasDerivAt (fun t ↦ w * exp ((-t) / y)) _ t :=
    ((hasDerivAt_id' _).fun_neg.div_const y).exp.const_mul w
  rw [hder.deriv]
  ring

end ChargingAndDischargingOfAVia
